import Mathlib

/-!
# Strains and heat outflow in a free plate with a temperature profile through its thickness

A free, homogeneous, isotropic elastic plate has a temperature that varies only through its thickness. Strains are linear in the displacement gradients. The coordinates x and y lie in the plane of the plate, and z is measured from the mid-plane. e0 is the in-plane strain of the mid-plane and kap the curvature, positive when the side z > 0 is convex. The displacement along x is x·(e0 + kap·z), and the mid-plane deflection along z is −kap·(x² + y²)/2.

For the cooling plate, d is the thickness, D the constant thermal diffusivity, t the time and r the cooling rate, the same at every depth. a1 is the mid-plane temperature at t = 0, and f is the fraction of the heat that leaves through the top face z = d/2. Heat fluxes are divided by the heat capacity per volume.
-/

open Real

namespace StrainsAndHeatOutflowInA

/-- The x-derivative of the displacement along x, which is the normal strain in that direction, equals e0 + kap·z. -/
theorem in_plane_strain_eq_linear_in_depth (x z e0 kap : ℝ) :
    deriv (fun x ↦ x * (e0 + kap * z)) x = e0 + kap * z := by
  have hder : HasDerivAt (fun x ↦ x * (e0 + kap * z)) _ x :=
    (hasDerivAt_id' _).mul_const (e0 + kap * z)
  rw [hder.deriv]
  ring

/-- The z-derivative of the displacement along x and the x-derivative of the mid-plane deflection add up to zero. -/
theorem shear_strain_contributions_cancel (x y z e0 kap : ℝ) :
    deriv (fun z ↦ x * (e0 + kap * z)) z + deriv (fun x ↦ (-kap) * (x ^ 2 + y ^ 2) / 2) x = 0 := by
  have hder1 : HasDerivAt (fun z ↦ x * (e0 + kap * z)) _ z :=
    (((hasDerivAt_id' _).const_mul kap).const_add e0).const_mul x
  have hder2 : HasDerivAt (fun x ↦ (-kap) * (x ^ 2 + y ^ 2) / 2) _ x :=
    ((((hasDerivAt_id' _).fun_pow 2).add_const (y ^ 2)).const_mul (-kap)).div_const 2
  rw [hder1.deriv, hder2.deriv]
  ring

/-- For the quadratic temperature profile of the cooling plate, the outward heat flux at the top face, divided by the heat capacity per volume, is f·r·d. -/
theorem heat_outflow_through_top_face (t d D r f a1 : ℝ) (hd : 0 < d) (hD : 0 < D) (hr : 0 < r) (hf : 0 < f) :
    (-D) * deriv (fun z ↦ a1 - r * t + (1 / 2 - f) * r * d / D * z - r * z ^ 2 / (2 * D)) (d / 2) = f * r * d := by
  have hder : HasDerivAt (fun z ↦ a1 - r * t + (1 / 2 - f) * r * d / D * z - r * z ^ 2 / (2 * D)) _ (d / 2) :=
    (((hasDerivAt_id' _).const_mul ((1 / 2 - f) * r * d / D)).const_add (a1 - r * t)).fun_sub ((((hasDerivAt_id' _).fun_pow 2).const_mul r).div_const (2 * D))
  rw [hder.deriv]
  field_simp
  ring

/-- For the same temperature profile, the outward heat flux at the bottom face, divided by the heat capacity per volume, is (1 − f)·r·d. -/
theorem heat_outflow_through_bottom_face (t d D r f a1 : ℝ) (hd : 0 < d) (hD : 0 < D) (hr : 0 < r) (hf : 0 < f) :
    D * deriv (fun z ↦ a1 - r * t + (1 / 2 - f) * r * d / D * z - r * z ^ 2 / (2 * D)) ((-d) / 2) = (1 - f) * r * d := by
  have hder : HasDerivAt (fun z ↦ a1 - r * t + (1 / 2 - f) * r * d / D * z - r * z ^ 2 / (2 * D)) _ ((-d) / 2) :=
    (((hasDerivAt_id' _).const_mul ((1 / 2 - f) * r * d / D)).const_add (a1 - r * t)).fun_sub ((((hasDerivAt_id' _).fun_pow 2).const_mul r).div_const (2 * D))
  rw [hder.deriv]
  field_simp
  ring

end StrainsAndHeatOutflowInA
